import Mathlib

/-!
# Threshold wall temperature for NH₄Cl deposition in a silicon nitride furnace exhaust

Solid NH₄Cl can deposit from an ideal-gas exhaust where g = ΔH°−TΔS°+RT ln Q is positive. Here Q = p(NH₃)p(HCl)/P°², with standard pressure P° and gas constant R. ΔH°, ΔS° and the constant heat capacity change ΔCp refer to NH₄Cl(s) → NH₃ + HCl. The temperature T is t; ΔHᵣ and ΔSᵣ are values at the reference temperature tr.

In the slope of g, hs = ΔHᵣ, sg = ΔSᵣ−R ln Q and cs = ΔCp. By Kirchhoff's relations, ΔCp contributes −ΔCp·φ to g, where φ = t·ln(t/tr)−(t−tr).

In the mole balance for 3Si₂Cl₆ + 8NH₃ → 2Si₃N₄(s) + 18HCl + 3H₂, z is the Si₂Cl₆ conversion and rr the molar NH₃/Si₂Cl₆ feed ratio.

In the threshold T₀ = hs/(sg−ln z), where g vanishes if ΔCp = 0, the symbols instead mean z = Q, hs = ΔHᵣ/R and sg = ΔSᵣ/R.
-/

open Real

namespace ThresholdWallTemperatureForNhCl

/-- At fixed Q and constant ΔCp, the temperature derivative of g = hs + cs(t − tr) − t(sg + cs·ln(t/tr)) is −(sg + cs·ln(t/tr)). This is stated for positive t, tr, hs, sg and cs. -/
theorem driving_force_slope_for_constant_positive_heat_capacity_change (t tr hs sg cs : ℝ) (ht : 0 < t) (htr : 0 < tr) (hhs : 0 < hs) (hsg : 0 < sg)
    (hcs : 0 < cs) :
    deriv (fun t ↦ hs + cs * (t - tr) - t * (sg + cs * log (t / tr))) t = -(sg + cs * log (t / tr)) := by
  have hder : HasDerivAt (fun t ↦ hs + cs * (t - tr) - t * (sg + cs * log (t / tr))) _ t :=
    ((((hasDerivAt_id' _).sub_const tr).const_mul cs).const_add hs).fun_sub ((hasDerivAt_id' _).fun_mul (((((hasDerivAt_id' _).div_const tr).log (by positivity)).const_mul cs).const_add sg))
  rw [hder.deriv]
  field_simp
  ring

/-- For positive temperatures t and tr, the derivative of φ = t·ln(t/tr) − (t − tr) with respect to t is ln(t/tr). -/
theorem heat_capacity_factor_slope_eq_log_temperature_ratio (t tr : ℝ) (ht : 0 < t) (htr : 0 < tr) :
    deriv (fun t ↦ t * log (t / tr) - (t - tr)) t = log (t / tr) := by
  have hder : HasDerivAt (fun t ↦ t * log (t / tr) - (t - tr)) _ t :=
    ((hasDerivAt_id' _).fun_mul (((hasDerivAt_id' _).div_const tr).log (by positivity))).fun_sub ((hasDerivAt_id' _).sub_const tr)
  rw [hder.deriv]
  field_simp
  ring

/-- Per mole of Si₂Cl₆ fed, the amounts 1 − z of Si₂Cl₆, z of H₂, rr − 8z/3 of NH₃ and 6z of HCl add up to 1 + rr + 10z/3 moles of gas. -/
theorem total_exhaust_moles_per_mole_of_precursor (z rr : ℝ) (hz : 0 < z) (hrr : 0 < rr) :
    1 - z + z + (rr - 8 * z / 3) + 6 * z = 1 + rr + 10 * z / 3 := by
  ring

/-- For positive hs, sg and z with sg − ln z ≠ 0, the threshold T₀ = hs/(sg − ln z) satisfies z·dT₀/dz = T₀²/hs, that is, Q·dT₀/dQ = RT₀²/ΔHᵣ. -/
theorem uncorrected_threshold_sensitivity_to_pressure_product (hs sg z : ℝ) (hhs : 0 < hs) (hsg : 0 < sg) (hz : 0 < z) (hne : sg - log z ≠ 0) :
    z * deriv (fun z ↦ hs / (sg - log z)) z = (hs / (sg - log z)) ^ 2 / hs := by
  have hder : HasDerivAt (fun z ↦ hs / (sg - log z)) _ z :=
    (hasDerivAt_const _ hs).fun_div (((hasDerivAt_id' _).log (by positivity)).const_sub sg) hne
  rw [hder.deriv]
  field_simp
  ring

end ThresholdWallTemperatureForNhCl
